import Mathlib

/-!
# Hot-electron injection in an exponentially decaying channel field

Electrons in a transistor channel are redirected by collisions and may pass the barrier into the gate oxide. The drain current is taken as uniform along the channel, and the lateral field falls exponentially from its peak, with decay length l. The variable v is B/(qEL), with barrier height B (an energy), elementary charge q > 0, field magnitude E and mean free path L between energy-losing collisions. A redirected electron is assumed to pass the barrier with probability exp(−v)/(4v).

With Lr the mean free path between redirecting collisions, the injection efficiency (injected current over drain current) is l/Lr times the integral of exp(−v)/(4v²) from the peak-field value of v to infinity. Its leading-order form for large v is l/Lr times exp(−v)/(4v²), taken at the peak field. At fixed B and L, −v d/dv is the derivative with respect to ln E.
-/

open Real

namespace HotElectronInjectionInAnExponentially

/-- The derivative of the injection probability exp(−v)/(4v) with respect to the logarithm of the field is 1 + v times that probability. -/
theorem log_field_deriv_injection_probability (v : ℝ) (hv : 0 < v) :
    (-v) * deriv (fun v ↦ exp (-v) / (4 * v)) v = (1 + v) * exp (-v) / (4 * v) := by
  have hder : HasDerivAt (fun v ↦ exp (-v) / (4 * v)) _ v :=
    (hasDerivAt_id' _).fun_neg.exp.fun_div ((hasDerivAt_id' _).const_mul 4) (by positivity)
  rw [hder.deriv]
  field_simp
  ring

/-- The derivative of −exp(−v)/v² with respect to v is exp(−v)/v², which is four times the integrand of the efficiency integral, plus 2 exp(−v)/v³. -/
theorem deriv_boundary_term_efficiency_integral (v : ℝ) (hv : 0 < v) :
    deriv (fun v ↦ (-exp (-v)) / v ^ 2) v = exp (-v) / v ^ 2 + 2 * exp (-v) / v ^ 3 := by
  have hder : HasDerivAt (fun v ↦ (-exp (-v)) / v ^ 2) _ v :=
    (hasDerivAt_id' _).fun_neg.exp.fun_neg.fun_div ((hasDerivAt_id' _).fun_pow 2) (by positivity)
  rw [hder.deriv]
  field_simp
  ring

/-- The derivative of exp(−v)/(4v²), the leading-order efficiency divided by l/Lr, with respect to the logarithm of the peak field is 1 + 2/v times the injection probability at the peak. -/
theorem log_field_deriv_leading_order_efficiency (v : ℝ) (hv : 0 < v) :
    (-v) * deriv (fun v ↦ exp (-v) / (4 * v ^ 2)) v = (1 + 2 / v) * exp (-v) / (4 * v) := by
  have hder : HasDerivAt (fun v ↦ exp (-v) / (4 * v ^ 2)) _ v :=
    (hasDerivAt_id' _).fun_neg.exp.fun_div (((hasDerivAt_id' _).fun_pow 2).const_mul 4) (by positivity)
  rw [hder.deriv]
  field_simp
  ring

end HotElectronInjectionInAnExponentially
